import Mathlib

/-!
# Specific on-resistance of a superjunction and of a uniform drift layer

A superjunction drift region consists of alternating n and p pillars of equal width w and equal doping density N. In the off state it is fully depleted and blocks the voltage vb. Ex is the magnitude of the lateral field at the pillar junctions, Ey that of the constant field along the pillars, and Ec the largest field magnitude allowed. In the on state only the n pillars conduct, and the specific on-resistance refers to the total area. For comparison, a uniformly doped n layer of thickness L, fully depleted at the voltage vb with peak field Ec, conducts over its whole area. q is the elementary charge, mb the electron mobility along the current, and ep the permittivity, taken across the pillars in the superjunction and along the field in the uniform layer.
-/

open Real

namespace SpecificOnResistanceOfASuperjunction

/-- For a superjunction with drift length vb/Ey and junction field Ex = q·N·w/(2·ep), the specific on-resistance 2·(vb/Ey)/(q·mb·N) equals w·vb/(mb·ep·Ex·Ey). -/
theorem superjunction_resistance_in_terms_of_fields (w N q ep mb vb Ey Ex : ℝ) (hw : 0 < w) (hN : 0 < N) (hq : 0 < q) (hep : 0 < ep)
    (hmb : 0 < mb) (hvb : 0 < vb) (hEy : 0 < Ey) (eEx : Ex = q * N * w / (2 * ep)) :
    2 * (vb / Ey) / (q * mb * N) = w * vb / (mb * ep * Ex * Ey) := by
  subst eEx
  field_simp

/-- When the lateral junction field and the longitudinal field both equal Ec/√2, the specific on-resistance of the superjunction is 2·w·vb/(mb·ep·Ec²). -/
theorem superjunction_resistance_at_equal_fields (w ep mb vb Ec : ℝ) (hw : 0 < w) (hep : 0 < ep) (hmb : 0 < mb) (hvb : 0 < vb)
    (hEc : 0 < Ec) :
    w * vb / (mb * ep * (Ec / √2) * (Ec / √2)) = 2 * w * vb / (mb * ep * Ec ^ 2) := by
  grind

/-- For a uniform layer with doping density 2·ep·(Ec·L − vb)/(q·L²), the specific on-resistance is L³/(2·mb·ep·(Ec·L − vb)). -/
theorem uniform_layer_resistance_in_terms_of_thickness (q ep mb L vb Ec : ℝ) (hq : 0 < q) (hep : 0 < ep) (hmb : 0 < mb) (hL : 0 < L)
    (hvb : 0 < vb) (hEc : 0 < Ec) (hne : q * mb * (2 * ep * (Ec * L - vb) / (q * L ^ 2)) ≠ 0)
    (hne1 : 2 * mb * ep * (Ec * L - vb) ≠ 0) :
    L / (q * mb * (2 * ep * (Ec * L - vb) / (q * L ^ 2))) = L ^ 3 / (2 * mb * ep * (Ec * L - vb)) := by
  field_simp

end SpecificOnResistanceOfASuperjunction
